import Mathlib

/-!
# Optimum BCl₃ share for etching an oxide in a BCl₃/Cl₂ plasma

An oxide is etched in a BCl₃/Cl₂ plasma, consuming aa chlorine atoms and bb boron-bearing particles per formula unit. These adsorb on separate sites with sticking coefficients ssc and ssb and leave only by ion-driven etching, in steady state. A reactant's supply rate is (sticking coefficient)·flux/(number consumed). With unlimited removal capacity (the supply limit), the etch rate is the smaller supply rate; at fixed total reactant flux JJ it peaks at boron flux share f0s, with height Rms.

Cs = ssc·JJ/aa and Bs = ssb·JJ/bb are the supply capacities; rho is a trial etch rate. When rho is the peak rate at finite removal capacity, (Cs−rho)/(Bs−rho) is the squared optimum boron-to-chlorine flux ratio.

Alternatively, the BCl₃ feed fraction x sets the boron-bearing flux pp·x and the chlorine-atom flux qq·(1−x)+rr·x, with dd = qq−rr; x0s is the x where the supply rates cross.
-/

open Real

namespace OptimumBclShareForEtchingAn

/-- At the boron share f0s = bb·ssc/(bb·ssc + aa·ssb), the chlorine supply rate equals Rms = JJ·ssb·ssc/(bb·ssc + aa·ssb). -/
theorem chlorine_supply_rate_at_optimum_share (aa bb ssc ssb JJ Rms f0s : ℝ) (haa : 0 < aa) (hbb : 0 < bb) (hssc : 0 < ssc)
    (hssb : 0 < ssb) (hJJ : 0 < JJ) (eRms : Rms = JJ * ssb * ssc / (bb * ssc + aa * ssb))
    (ef0s : f0s = bb * ssc / (bb * ssc + aa * ssb)) :
    ssc * (1 - f0s) * JJ / aa = Rms := by
  subst ef0s eRms
  field_simp
  ring

/-- At the boron share f0s, the supply rate of the boron-bearing species equals Rms. -/
theorem boron_supply_rate_at_optimum_share (aa bb ssc ssb JJ Rms f0s : ℝ) (haa : 0 < aa) (hbb : 0 < bb) (hssc : 0 < ssc)
    (hssb : 0 < ssb) (hJJ : 0 < JJ) (eRms : Rms = JJ * ssb * ssc / (bb * ssc + aa * ssb))
    (ef0s : f0s = bb * ssc / (bb * ssc + aa * ssb)) :
    ssb * f0s * JJ / bb = Rms := by
  subst ef0s eRms
  field_simp

/-- The total reactant flux divided by the supply-limited peak rate Rms is the sum of aa/ssc for chlorine and bb/ssb for the boron-bearing species. -/
theorem total_flux_per_peak_rate_eq_sum_of_reactant_demands (aa bb ssc ssb JJ Rms : ℝ) (haa : 0 < aa) (hbb : 0 < bb) (hssc : 0 < ssc)
    (hssb : 0 < ssb) (hJJ : 0 < JJ) (eRms : Rms = JJ * ssb * ssc / (bb * ssc + aa * ssb)) :
    JJ / Rms = aa / ssc + bb / ssb := by
  subst eRms
  field_simp
  ring

/-- The logarithmic derivative ∂ln Rms/∂ln ssb of the supply-limited peak rate with respect to the sticking coefficient of the boron-bearing species equals the boron share f0s. -/
theorem peak_rate_log_sensitivity_to_boron_sticking (aa bb ssc ssb JJ Rms f0s : ℝ) (haa : 0 < aa) (hbb : 0 < bb) (hssc : 0 < ssc)
    (hssb : 0 < ssb) (hJJ : 0 < JJ) (eRms : Rms = JJ * ssb * ssc / (bb * ssc + aa * ssb))
    (ef0s : f0s = bb * ssc / (bb * ssc + aa * ssb)) :
    ssb * deriv (fun ssb ↦ JJ * ssb * ssc / (bb * ssc + aa * ssb)) ssb / Rms = f0s := by
  subst ef0s eRms
  have hder : HasDerivAt (fun ssb ↦ JJ * ssb * ssc / (bb * ssc + aa * ssb)) _ ssb :=
    (((hasDerivAt_id' _).const_mul JJ).mul_const ssc).fun_div (((hasDerivAt_id' _).const_mul aa).const_add (bb * ssc)) (by positivity)
  rw [hder.deriv]
  field_simp
  ring

/-- The logarithmic derivative ∂ln Rms/∂ln ssc of the supply-limited peak rate with respect to the sticking coefficient of chlorine equals the chlorine share 1 − f0s. -/
theorem peak_rate_log_sensitivity_to_chlorine_sticking (aa bb ssc ssb JJ Rms f0s : ℝ) (haa : 0 < aa) (hbb : 0 < bb) (hssc : 0 < ssc)
    (hssb : 0 < ssb) (hJJ : 0 < JJ) (eRms : Rms = JJ * ssb * ssc / (bb * ssc + aa * ssb))
    (ef0s : f0s = bb * ssc / (bb * ssc + aa * ssb)) :
    ssc * deriv (fun ssc ↦ JJ * ssb * ssc / (bb * ssc + aa * ssb)) ssc / Rms = 1 - f0s := by
  subst ef0s eRms
  have hder : HasDerivAt (fun ssc ↦ JJ * ssb * ssc / (bb * ssc + aa * ssb)) _ ssc :=
    ((hasDerivAt_id' _).const_mul (JJ * ssb)).fun_div (((hasDerivAt_id' _).const_mul bb).add_const (aa * ssb)) (by positivity)
  rw [hder.deriv]
  field_simp

/-- With the trial rate scaled by the supply capacities, u = rho/Cs and v = rho/Bs, the ratio v·(1 − u)/(u·(1 − v)) equals the ratio of spare capacities (Cs − rho)/(Bs − rho), for rho ≠ Bs. -/
theorem scaled_rate_ratio_eq_spare_capacity_ratio (Bs Cs rho : ℝ) (hBs : 0 < Bs) (hCs : 0 < Cs) (hrho : 0 < rho)
    (hne : rho / Cs * (1 - rho / Bs) ≠ 0) (hne1 : Bs - rho ≠ 0) :
    rho / Bs * (1 - rho / Cs) / (rho / Cs * (1 - rho / Bs)) = (Cs - rho) / (Bs - rho) := by
  field_simp

/-- At the supply-limited peak rate rho = Bs·Cs/(Bs + Cs), the ratio (Cs − rho)/(Bs − rho) equals (Cs/Bs)². -/
theorem spare_capacity_ratio_at_supply_limited_peak_rate (Bs Cs : ℝ) (hBs : 0 < Bs) (hCs : 0 < Cs) (hne : Bs - Bs * Cs / (Bs + Cs) ≠ 0) :
    (Cs - Bs * Cs / (Bs + Cs)) / (Bs - Bs * Cs / (Bs + Cs)) = (Cs / Bs) ^ 2 := by
  grind

/-- For rho ≠ Bs, the derivative of (Cs − rho)/(Bs − rho) with respect to the trial rate rho is (Cs − Bs)/(Bs − rho)². -/
theorem deriv_of_spare_capacity_ratio (Bs Cs rho : ℝ) (hBs : 0 < Bs) (hCs : 0 < Cs) (hrho : 0 < rho) (hne : Bs - rho ≠ 0)
    (hne1 : (Bs - rho) ^ 2 ≠ 0) :
    deriv (fun rho ↦ (Cs - rho) / (Bs - rho)) rho = (Cs - Bs) / (Bs - rho) ^ 2 := by
  have hder : HasDerivAt (fun rho ↦ (Cs - rho) / (Bs - rho)) _ rho :=
    ((hasDerivAt_id' _).const_sub Cs).fun_div ((hasDerivAt_id' _).const_sub Bs) hne
  rw [hder.deriv]
  ring

/-- For fluxes linear in the feed fraction, with qq > rr > 0, the boron and chlorine supply rates are equal at x0s = bb·ssc·qq/(aa·ssb·pp + bb·ssc·(qq − rr)). -/
theorem supply_rates_equal_at_crossing_feed_fraction (aa bb ssc ssb pp rr dd qq x0s : ℝ) (haa : 0 < aa) (hbb : 0 < bb) (hssc : 0 < ssc)
    (hssb : 0 < ssb) (hpp : 0 < pp) (hrr : 0 < rr) (hdd : 0 < dd)
    (hne : aa * ssb * pp + bb * ssc * (qq - rr) ≠ 0) (eqq : qq = rr + dd)
    (ex0s : x0s = bb * ssc * qq / (aa * ssb * pp + bb * ssc * (qq - rr))) :
    ssb * pp * x0s / bb = ssc * (qq * (1 - x0s) + rr * x0s) / aa := by
  subst ex0s eqq
  grind

/-- For qq > rr > 0, the boron-bearing flux at x0s divided by the total reactant flux there equals f0s. -/
theorem boron_flux_share_at_crossing_feed_fraction (aa bb ssc ssb pp rr dd f0s qq x0s : ℝ) (haa : 0 < aa) (hbb : 0 < bb) (hssc : 0 < ssc)
    (hssb : 0 < ssb) (hpp : 0 < pp) (hrr : 0 < rr) (hdd : 0 < dd)
    (hne : aa * ssb * pp + bb * ssc * (qq - rr) ≠ 0)
    (hne1 : pp * x0s + qq * (1 - x0s) + rr * x0s ≠ 0)
    (ef0s : f0s = bb * ssc / (bb * ssc + aa * ssb)) (eqq : qq = rr + dd)
    (ex0s : x0s = bb * ssc * qq / (aa * ssb * pp + bb * ssc * (qq - rr))) :
    pp * x0s / (pp * x0s + qq * (1 - x0s) + rr * x0s) = f0s := by
  subst ex0s eqq ef0s
  grind

/-- If pure BCl₃ gives equal chlorine-atom and boron-bearing fluxes (rr = pp) and pure Cl₂ gives twice that chlorine-atom flux (qq = 2·pp), the expression for the crossing feed fraction x0s equals 2·f0s. -/
theorem crossing_feed_fraction_eq_twice_f0s_when_rr_eq_pp_and_qq_eq_two_pp (aa bb ssc ssb pp f0s : ℝ) (haa : 0 < aa) (hbb : 0 < bb) (hssc : 0 < ssc)
    (hssb : 0 < ssb) (hpp : 0 < pp) (hne : aa * ssb * pp + bb * ssc * (pp + pp - pp) ≠ 0)
    (ef0s : f0s = bb * ssc / (bb * ssc + aa * ssb)) :
    bb * ssc * (pp + pp) / (aa * ssb * pp + bb * ssc * (pp + pp - pp)) = 2 * f0s := by
  subst ef0s
  field_simp
  ring

end OptimumBclShareForEtchingAn
